import Mathlib

/-!
# Purging hydrogen from a metal bed that obeys Sieverts' law

A uniform isothermal metal bed (length Ls, void fraction es), initially equilibrated at gas-phase H₂ concentration cs, is purged with hydrogen-free argon at constant superficial velocity vs. Local equilibrium and Sieverts' law give dissolved hydrogen Bs·√u (H₂ equivalents per bed volume) at gas concentration u. In plug flow, z is distance from the inlet, t is time, and sprof = Bs·z/(2(vs·t − es·z)) is the square root of the concentration in the tail following the initial plateau. The delayed time is tau = t − es·Ls/vs; the outlet plateau ends at delayed time taup = Bs·Ls/(2·vs·√cs). Alternatively, the bed is a chain of Nn well-mixed equilibrium cells; for a single cell, sone is the square root of the outlet concentration. The chain's outlet is bounded using coefficients a₁ = 1, aₙ = 1/2 + √(1/4 + aₙ₋₁²); aa stands for one of them.
-/

open Real

namespace PurgingHydrogenFromAMetalBed

/-- The derivative of the total hydrogen content es·u + Bs·√u with respect to the concentration u, divided by vs, is (es + Bs/(2√u))/vs. This is the time the level u needs per unit length. -/
theorem slowness_of_concentration_level (vs Bs es u : ℝ) (hvs : 0 < vs) (hBs : 0 < Bs) (hes : 0 < es) (hu : 0 < u) :
    deriv (fun u ↦ es * u + Bs * √u) u / vs = (es + Bs / (2 * √u)) / vs := by
  have hder : HasDerivAt (fun u ↦ es * u + Bs * √u) _ u :=
    ((hasDerivAt_id' _).const_mul es).fun_add (((hasDerivAt_id' _).sqrt (by positivity)).const_mul Bs)
  rw [hder.deriv]
  ring

/-- The time z·(es + Bs/(2√u))/vs that the level u needs to travel from the inlet to z has the derivative −Bs·z/(4·vs·(√u)³) with respect to u. -/
theorem travel_time_derivative_in_concentration (z vs Bs es u : ℝ) (hz : 0 < z) (hvs : 0 < vs) (hBs : 0 < Bs) (hes : 0 < es) (hu : 0 < u) :
    deriv (fun u ↦ z * (es + Bs / (2 * √u)) / vs) u = (-Bs) * z / (4 * vs * (√u) ^ 3) := by
  have hder : HasDerivAt (fun u ↦ z * (es + Bs / (2 * √u)) / vs) _ u :=
    ((((hasDerivAt_const _ Bs).fun_div (((hasDerivAt_id' _).sqrt (by positivity)).const_mul 2) (by positivity)).const_add es).const_mul z).div_const vs
  rw [hder.deriv]
  ring

/-- With s = Bs·z/(2(vs·t − es·z)) and vs·t ≠ es·z, the time derivative of es·s² + Bs·s equals −vs times the z-derivative of s². This is the plug-flow hydrogen balance for the tail concentration s². -/
theorem tail_profile_satisfies_hydrogen_balance (z t vs Bs es : ℝ) (hz : 0 < z) (ht : 0 < t) (hvs : 0 < vs) (hBs : 0 < Bs) (hes : 0 < es)
    (hne : 2 * (vs * t - es * z) ≠ 0) :
    deriv (fun t ↦ es * (Bs * z / (2 * (vs * t - es * z))) ^ 2 + Bs * (Bs * z / (2 * (vs * t - es * z)))) t = (-vs) * deriv (fun z ↦ (Bs * z / (2 * (vs * t - es * z))) ^ 2) z := by
  have hder1 : HasDerivAt (fun t ↦ es * (Bs * z / (2 * (vs * t - es * z))) ^ 2 + Bs * (Bs * z / (2 * (vs * t - es * z)))) _ t :=
    ((((hasDerivAt_const _ (Bs * z)).fun_div ((((hasDerivAt_id' _).const_mul vs).sub_const (es * z)).const_mul 2) hne).fun_pow 2).const_mul es).fun_add (((hasDerivAt_const _ (Bs * z)).fun_div ((((hasDerivAt_id' _).const_mul vs).sub_const (es * z)).const_mul 2) hne).const_mul Bs)
  have hder2 : HasDerivAt (fun z ↦ (Bs * z / (2 * (vs * t - es * z))) ^ 2) _ z :=
    (((hasDerivAt_id' _).const_mul Bs).fun_div ((((hasDerivAt_id' _).const_mul es).const_sub (vs * t)).const_mul 2) hne).fun_pow 2
  rw [hder1.deriv, hder2.deriv]
  grind

/-- For vs·t ≠ es·z, the z-derivative of Bs²·z²/(4(vs·t − es·z)) equals es·sprof² + Bs·sprof, the total hydrogen per unit bed volume in the tail. -/
theorem antiderivative_of_tail_hydrogen_content (z t vs Bs es sprof : ℝ) (hz : 0 < z) (ht : 0 < t) (hvs : 0 < vs) (hBs : 0 < Bs)
    (hes : 0 < es) (hne : 2 * (vs * t - es * z) ≠ 0) (hne1 : 4 * (vs * t - es * z) ≠ 0)
    (esprof : sprof = Bs * z / (2 * (vs * t - es * z))) :
    deriv (fun z ↦ Bs ^ 2 * z ^ 2 / (4 * (vs * t - es * z))) z = es * sprof ^ 2 + Bs * sprof := by
  subst esprof
  have hder : HasDerivAt (fun z ↦ Bs ^ 2 * z ^ 2 / (4 * (vs * t - es * z))) _ z :=
    (((hasDerivAt_id' _).fun_pow 2).const_mul (Bs ^ 2)).fun_div ((((hasDerivAt_id' _).const_mul es).const_sub (vs * t)).const_mul 4) hne1
  rw [hder.deriv]
  field_simp
  ring

/-- For vs·t ≠ es·Ls, the rate of loss of the tail inventory per unit cross-section, Bs²·Ls²/(4(vs·t − es·Ls)), equals vs times the outlet concentration [Bs·Ls/(2(vs·t − es·Ls))]². -/
theorem inventory_loss_rate_equals_outlet_flux (t vs Ls Bs es : ℝ) (ht : 0 < t) (hvs : 0 < vs) (hLs : 0 < Ls) (hBs : 0 < Bs)
    (hes : 0 < es) (hne : 4 * (vs * t - es * Ls) ≠ 0) (hne1 : 2 * (vs * t - es * Ls) ≠ 0) :
    -deriv (fun t ↦ Bs ^ 2 * Ls ^ 2 / (4 * (vs * t - es * Ls))) t = vs * (Bs * Ls / (2 * (vs * t - es * Ls))) ^ 2 := by
  have hder : HasDerivAt (fun t ↦ Bs ^ 2 * Ls ^ 2 / (4 * (vs * t - es * Ls))) _ t :=
    (hasDerivAt_const _ (Bs ^ 2 * Ls ^ 2)).fun_div ((((hasDerivAt_id' _).const_mul vs).sub_const (es * Ls)).const_mul 4) hne
  rw [hder.deriv]
  field_simp
  ring

/-- The function sone = √cs/(1 + vs·√cs·tau/(Bs·Ls)) satisfies the hydrogen balance of a single well-mixed cell, Bs·Ls·d(sone)/d(tau) = −vs·sone². -/
theorem single_cell_solution_satisfies_balance (vs Ls Bs cs tau sone : ℝ) (hvs : 0 < vs) (hLs : 0 < Ls) (hBs : 0 < Bs) (hcs : 0 < cs)
    (htau : 0 < tau) (esone : sone = √cs / (1 + vs * √cs * tau / (Bs * Ls))) :
    Bs * Ls * deriv (fun tau ↦ √cs / (1 + vs * √cs * tau / (Bs * Ls))) tau = (-vs) * sone ^ 2 := by
  subst esone
  have hder : HasDerivAt (fun tau ↦ √cs / (1 + vs * √cs * tau / (Bs * Ls))) _ tau :=
    (hasDerivAt_const _ (√cs)).fun_div ((((hasDerivAt_id' _).const_mul (vs * √cs)).div_const (Bs * Ls)).const_add 1) (by positivity)
  rw [hder.deriv]
  field_simp
  ring

/-- For aa > 0, the square of aa + 1/(8·aa) exceeds 1/4 + aa², the radicand in the recursion for the coefficients, by exactly 1/(64·aa²). -/
theorem squared_bound_minus_recursion_radicand (aa : ℝ) (haa : 0 < aa) :
    (aa + 1 / (8 * aa)) ^ 2 - (1 / 4 + aa ^ 2) = 1 / (64 * aa ^ 2) := by
  field_simp
  ring

/-- The expression (2a − 1)/Nn − 1 for the area between the chain's normalised outlet curve and its upper envelope takes the value ln(Nn)/(2·Nn) when the last coefficient a is replaced by its upper bound (Nn + 1)/2 + ln(Nn)/4. -/
theorem area_gap_at_upper_coefficient_bound (Nn : ℝ) (hNn : 0 < Nn) :
    (2 * ((Nn + 1) / 2 + log Nn / 4) - 1) / Nn - 1 = log Nn / (2 * Nn) := by
  field_simp
  ring

/-- With the scaled time θ = vs·√cs·(t − es·Ls/vs)/(Bs·Ls) nonzero, the expression cs/(4θ²) for the tail in the limit of many cells equals the plug-flow tail [Bs·Ls/(2(vs·t − es·Ls))]². -/
theorem chain_limit_tail_equals_plug_flow_tail (t vs Ls Bs es cs : ℝ) (ht : 0 < t) (hvs : 0 < vs) (hLs : 0 < Ls) (hBs : 0 < Bs)
    (hes : 0 < es) (hcs : 0 < cs)
    (hne : 4 * (vs * √cs * (t - es * Ls / vs) / (Bs * Ls)) ^ 2 ≠ 0)
    (hne1 : 2 * (vs * t - es * Ls) ≠ 0) :
    cs / (4 * (vs * √cs * (t - es * Ls / vs) / (Bs * Ls)) ^ 2) = (Bs * Ls / (2 * (vs * t - es * Ls))) ^ 2 := by
  field_simp
  rw [Real.sq_sqrt (by positivity)]
  ring

/-- For a sharp step moving at the speed vs·cs/(es·cs + Bs·√cs), the time to cross the bed minus the gas transit time es·Ls/vs equals 2·taup. -/
theorem sharp_step_delayed_arrival_is_twice_plateau_time (vs Ls Bs es cs taup : ℝ) (hvs : 0 < vs) (hLs : 0 < Ls) (hBs : 0 < Bs) (hes : 0 < es)
    (hcs : 0 < cs) (etaup : taup = Bs * Ls / (2 * vs * √cs)) :
    Ls * (es * cs + Bs * √cs) / (vs * cs) - es * Ls / vs = 2 * taup := by
  subst etaup
  grind

end PurgingHydrogenFromAMetalBed
